import Mathlib

/-!
# Energy balance for hole creation in a p⁺ poly-Si anode

An electron enters a p⁺ poly-Si anode and scatters off a valence electron, which leaves a hole below the valence band edge. Energies are measured from the valence band edge. G is the band gap, so the conduction band edge lies at G. En is the energy of the entering electron above the conduction band edge, and K is the total kinetic energy of the electrons that end in the conduction band. The initial energy is that of the entering electron, G + En, minus the depth of the hole below the valence band edge. Afterwards, each of the two electrons is either in the conduction band or in a previously empty state at the valence band edge, with energy 0. G, En and K are taken as positive.
-/

open Real

namespace EnergyBalanceForHoleCreationIn

/-- When both electrons end in the conduction band and the hole depth is En − G − K, the total energies before and after the scattering are equal. -/
theorem energy_balance_both_electrons_in_conduction_band (G En K : ℝ) (hG : 0 < G) (hEn : 0 < En) (hK : 0 < K) :
    2 * G + K - (G + En - (En - G - K)) = 0 := by
  ring

/-- When one electron ends in the conduction band, the other fills an empty state at the valence band edge, and the hole depth is En − K, the total energies before and after the scattering are equal. -/
theorem energy_balance_one_electron_at_valence_edge (G En K : ℝ) (hG : 0 < G) (hEn : 0 < En) (hK : 0 < K) :
    G + K + 0 - (G + En - (En - K)) = 0 := by
  ring

end EnergyBalanceForHoleCreationIn
